import Mathlib

/-!
# Phonon relaxation and tunability in a biased paraelectric

A paraelectric crystal under a constant bias field also feels a small alternating field proportional to cos(om·tt), with angular frequency om and time tt. The field shifts the phonon frequencies, and the phonon occupations relax with time constant ta towards values that follow the field. Occupation changes are given in units of the equilibrium change at peak field, so the equilibrium change is cos(om·tt).

The relative tunability tq is 1 minus the ratio of the permittivity under bias to that without bias, both at fixed occupations. The model has E = αD + βD³ for field E and displacement D. One group of modes has squared frequencies proportional to α + 3βD²; the others do not shift. At fixed temperature, phonon heat capacity and group share of it, the slow-field phonon contribution, divided by the permittivity at fixed occupations, varies with bias as tq(1 − tq)².
-/

open Real

namespace PhononRelaxationAndTunabilityInA

/-- The occupation change (cos(om·tt) + om·ta·sin(om·tt))/(1 + om²ta²) satisfies the relaxation equation. Its time derivative is the difference "equilibrium change cos(om·tt) minus occupation change", divided by the relaxation time ta. -/
theorem occupation_response_satisfies_relaxation_equation (tt om ta : ℝ) (htt : 0 < tt) (hom : 0 < om) (hta : 0 < ta) :
    deriv (fun tt ↦ (cos (om * tt) + om * ta * sin (om * tt)) / (1 + om ^ 2 * ta ^ 2)) tt = (cos (om * tt) - (cos (om * tt) + om * ta * sin (om * tt)) / (1 + om ^ 2 * ta ^ 2)) / ta := by
  have hder : HasDerivAt (fun tt ↦ (cos (om * tt) + om * ta * sin (om * tt)) / (1 + om ^ 2 * ta ^ 2)) _ tt :=
    (((hasDerivAt_id' _).const_mul om).cos.fun_add (((hasDerivAt_id' _).const_mul om).sin.const_mul (om * ta))).div_const (1 + om ^ 2 * ta ^ 2)
  rw [hder.deriv]
  field_simp
  ring

/-- The derivative of tq(1 − tq)² with respect to the relative tunability tq is (1 − tq)(1 − 3tq). -/
theorem deriv_tunability_product (tq : ℝ) (htq : 0 < tq) :
    deriv (fun tq ↦ tq * (1 - tq) ^ 2) tq = (1 - tq) * (1 - 3 * tq) := by
  have hder : HasDerivAt (fun tq ↦ tq * (1 - tq) ^ 2) _ tq :=
    (hasDerivAt_id' _).fun_mul (((hasDerivAt_id' _).const_sub 1).fun_pow 2)
  rw [hder.deriv]
  ring

end PhononRelaxationAndTunabilityInA
